import Mathlib

/-!
# Capacitive coupling of a floating gate with covered sidewalls

A floating gate, a conducting block of width Ws, lies above a channel. A control gate covers its top and both sidewalls. The dielectrics are linear flat slabs without edge flux, and the charge on the floating gate is fixed. Voltages are changes from a reference state: Vs on the control gate, v on the floating gate (free to vary), 0 on the channel. The coupling als is the actual floating-gate change divided by Vs. The oxide-equivalent thicknesses are tis for the interpoly dielectric (towards the control gate) and tts for the tunnel dielectric (towards the channel).

With Aa = (Ws + 2·height)/tis and Bb = Ws/tts, the field energy of the change is Aa·(Vs − v)² + Bb·v², up to a common constant factor. The height-to-width ratio that belongs to als is (als·tis/((1 − als)·tts) − 1)/2.
-/

open Real

namespace CapacitiveCouplingOfAFloatingGate

/-- The sum of the interpoly and tunnel energy terms equals a square centred at v = Aa·Vs/(Aa + Bb), with prefactor Aa + Bb, plus a term that does not contain v. -/
theorem energy_eq_square_add_const (v Vs Aa Bb : ℝ) (hv : 0 < v) (hVs : 0 < Vs) (hAa : 0 < Aa) (hBb : 0 < Bb) :
    Aa * (Vs - v) ^ 2 + Bb * v ^ 2 = (Aa + Bb) * (v - Aa * Vs / (Aa + Bb)) ^ 2 + Aa * Bb * Vs ^ 2 / (Aa + Bb) := by
  field_simp
  ring

/-- For a floating gate with the height that belongs to the coupling als, the tunnel dielectric's fraction of the field energy of the change equals als. -/
theorem tunnel_energy_fraction_eq_coupling (als tis tts Ws Vs : ℝ) (hals : 0 < als) (htis : 0 < tis) (htts : 0 < tts) (hWs : 0 < Ws)
    (hVs : 0 < Vs)
    (hne : (Ws + 2 * ((als * tis / ((1 - als) * tts) - 1) / 2) * Ws) / tis * (Vs - als * Vs) ^ 2 + Ws / tts * (als * Vs) ^ 2 ≠ 0)
    (hne1 : (1 - als) * tts ≠ 0) :
    Ws / tts * (als * Vs) ^ 2 / ((Ws + 2 * ((als * tis / ((1 - als) * tts) - 1) / 2) * Ws) / tis * (Vs - als * Vs) ^ 2 + Ws / tts * (als * Vs) ^ 2) = als := by
  grind

/-- At fixed dielectric thicknesses, the derivative of the height-to-width ratio with respect to the coupling als is tis/(2·tts·(1 − als)²). -/
theorem deriv_height_width_ratio_wrt_coupling (als tis tts : ℝ) (hals : 0 < als) (htis : 0 < tis) (htts : 0 < tts)
    (hne : (1 - als) * tts ≠ 0) (hne1 : 2 * tts * (1 - als) ^ 2 ≠ 0) :
    deriv (fun als ↦ (als * tis / ((1 - als) * tts) - 1) / 2) als = tis / (2 * tts * (1 - als) ^ 2) := by
  have hder : HasDerivAt (fun als ↦ (als * tis / ((1 - als) * tts) - 1) / 2) _ als :=
    ((((hasDerivAt_id' _).mul_const tis).fun_div (((hasDerivAt_id' _).const_sub 1).mul_const tts) hne).sub_const 1).div_const 2
  rw [hder.deriv]
  field_simp
  ring

end CapacitiveCouplingOfAFloatingGate
